import Mathlib

/-!
# Occupation dependence of one-body matrix elements between states of definite seniority

Electrons occupy one shell with Ω = 2l+1 orbitals. States of seniority v and electron number N, built by adding ¹S pairs, have quasispin Q = (Ω−v)/2 and projection M = (N−Ω)/2. A traceless, N-independent one-body tensor whose spin and orbital ranks have an even sum is a quasispin vector's zero component. By the Wigner–Eckart theorem, its matrix elements equal those at N = v times ρ₀ = (Ω−N)/(Ω−v) within seniority v, and times ρ₂ = √[(N−v+2)(2Ω+2−N−v)/(4(Ω−v+1))] between seniorities v and v−2.

All variables are real. In the first two theorems, n is N and w is Ω. In the two particle–hole theorems, w is N and Om is Ω = 5 (d shell). In the last, n is N and energies are in units of the N-independent cubic splitting Δ: 3/5 per e electron, −2/5 per t₂ electron.
-/

open Real

namespace OccupationDependenceOfOneBodyMatrix

/-- For Ω ≠ v, the quasispin projection M = (N−Ω)/2 divided by its value −Q = −(Ω−v)/2 at N = v equals ρ₀ = (Ω−N)/(Ω−v). -/
theorem quasispin_projection_ratio_eq_rho0 (n v w : ℝ) (hn : 0 < n) (hv : 0 < v) (hw : 0 < w) (hne : (-(w - v)) / 2 ≠ 0)
    (hne1 : w - v ≠ 0) :
    (n - w) / 2 / ((-(w - v)) / 2) = (w - n) / (w - v) := by
  field_simp
  ring

/-- With Q = (Ω−v)/2, M = (N−Ω)/2 and nonzero denominators, the ratio of (Q+1)² − M² to its value (Q+1)² − Q² at N = v equals (N−v+2)(2Ω+2−N−v)/(4(Ω−v+1)), the expression under the root in ρ₂. -/
theorem quasispin_ratio_eq_rho2_squared (n v w : ℝ) (hn : 0 < n) (hv : 0 < v) (hw : 0 < w)
    (hne : ((w - v) / 2 + 1) ^ 2 - ((w - v) / 2) ^ 2 ≠ 0) (hne1 : 4 * (w - v + 1) ≠ 0) :
    (((w - v) / 2 + 1) ^ 2 - ((n - w) / 2) ^ 2) / (((w - v) / 2 + 1) ^ 2 - ((w - v) / 2) ^ 2) = (n - v + 2) * (2 * w + 2 - n - v) / (4 * (w - v + 1)) := by
  grind

/-- In the d shell with v ≠ 5, replacing the electron number N by 10 − N reverses the sign of ρ₀ = (5−N)/(5−v). -/
theorem rho0_changes_sign_under_particle_hole_exchange (v w Om : ℝ) (hv : 0 < v) (hw : 0 < w) (hne : 5 - v ≠ 0) (eOm : Om = 5) :
    (5 - (2 * Om - w)) / (5 - v) = -((5 - w) / (5 - v)) := by
  subst eOm
  ring

/-- In the d shell with v ≠ 6, replacing the electron number N by 10 − N leaves the square of ρ₂ unchanged. -/
theorem rho2_squared_invariant_under_particle_hole_exchange (v w Om : ℝ) (hv : 0 < v) (hw : 0 < w) (hne : 4 * (5 - v + 1) ≠ 0) (eOm : Om = 5) :
    (√((2 * Om - w - v + 2) * (2 * 5 + 2 - (2 * Om - w) - v) / (4 * (5 - v + 1)))) ^ 2 = (√((w - v + 2) * (2 * 5 + 2 - w - v) / (4 * (5 - v + 1)))) ^ 2 := by
  subst eOm
  ring

/-- In units of Δ, the cubic energy 6/5 − (2/5)(N−2) of two e electrons and N−2 t₂ electrons, as in the ³A₂ state of seniority 2, equals the two-electron value 6/5 times ρ₀ = (5−N)/(5−2). -/
theorem cubic_energy_by_electron_counting_matches_rho0 (n : ℝ) (hn : 0 < n) :
    6 / 5 - 2 / 5 * (n - 2) = 6 / 5 * ((5 - n) / (5 - 2)) := by
  ring

end OccupationDependenceOfOneBodyMatrix
